import Mathlib

/-!
# Vacancies and self-interstitials in a growing silicon crystal: temperature profile and flux balance

A silicon crystal grows steadily in one dimension, free of stress. The coordinate z is the distance from the growth interface into the crystal. The temperature T follows 1/T = 1/tm + gr·z/tm², where tm is the temperature at the interface and gr is a positive constant. The product of the equilibrium concentrations of vacancies and self-interstitials varies with temperature as exp(−2·h0/(kb·T)), where h0 is the mean of their two formation enthalpies and kb is the Boltzmann constant. For vacancies and interstitials respectively, dV and dI are the constant diffusivities, cV and cI the concentrations at the interface, and gV and gI the concentrations at z. Both concentrations are taken to fall as exp(−q·z), with q their common decay rate per length. The growth speed is vc = q·(dI·cI − dV·cV)/(cV − cI).
-/

open Real

namespace VacanciesAndSelfInterstitialsInA

/-- At the growth interface, the derivative of the temperature with respect to z is −gr. -/
theorem temperature_slope_at_interface (tm gr : ℝ) (htm : 0 < tm) (hgr : 0 < gr) (hne : 1 / tm + gr * 0 / tm ^ 2 ≠ 0) :
    deriv (fun z ↦ 1 / (1 / tm + gr * z / tm ^ 2)) 0 = -gr := by
  have hder : HasDerivAt (fun z ↦ 1 / (1 / tm + gr * z / tm ^ 2)) _ 0 :=
    (hasDerivAt_const _ 1).fun_div ((((hasDerivAt_id' _).const_mul gr).div_const (tm ^ 2)).const_add (1 / tm)) (by positivity)
  rw [hder.deriv]
  field_simp
  ring

/-- Half the decay rate per length of the equilibrium concentration product is h0·gr/(kb·tm²) at every z > 0. -/
theorem half_decay_rate_of_equilibrium_product (z tm gr kb h0 : ℝ) (hz : 0 < z) (htm : 0 < tm) (hgr : 0 < gr) (hkb : 0 < kb)
    (hh0 : 0 < h0) :
    (-deriv (fun z ↦ (-2) * h0 / (kb * (1 / (1 / tm + gr * z / tm ^ 2)))) z) / 2 = h0 * gr / (kb * tm ^ 2) := by
  have hder : HasDerivAt (fun z ↦ (-2) * h0 / (kb * (1 / (1 / tm + gr * z / tm ^ 2)))) _ z :=
    (hasDerivAt_const _ ((-2) * h0)).fun_div (((hasDerivAt_const _ 1).fun_div ((((hasDerivAt_id' _).const_mul gr).div_const (tm ^ 2)).const_add (1 / tm)) (by positivity)).const_mul kb) (by positivity)
  rw [hder.deriv]
  field_simp
  ring

/-- At the growth speed vc, the difference in flux between vacancies and interstitials carried along with the crystal is exactly offset by diffusion at every z > 0. The total fluxes of the two defects are therefore equal. -/
theorem vacancy_and_interstitial_fluxes_balance (z q dV dI cV cI gI gV vc : ℝ) (hz : 0 < z) (hq : 0 < q) (hdV : 0 < dV) (hdI : 0 < dI)
    (hcV : 0 < cV) (hcI : 0 < cI) (hne : cV - cI ≠ 0) (egI : gI = cI * exp ((-q) * z))
    (egV : gV = cV * exp ((-q) * z)) (evc : vc = q * (dI * cI - dV * cV) / (cV - cI)) :
    vc * (gV - gI) = dV * deriv (fun z ↦ cV * exp ((-q) * z)) z - dI * deriv (fun z ↦ cI * exp ((-q) * z)) z := by
  subst evc egV egI
  have hder1 : HasDerivAt (fun z ↦ cV * exp ((-q) * z)) _ z :=
    ((hasDerivAt_id' _).const_mul (-q)).exp.const_mul cV
  have hder2 : HasDerivAt (fun z ↦ cI * exp ((-q) * z)) _ z :=
    ((hasDerivAt_id' _).const_mul (-q)).exp.const_mul cI
  rw [hder1.deriv, hder2.deriv]
  field_simp
  ring

end VacanciesAndSelfInterstitialsInA
